import Mathlib

/-!
# Speed-up of parallel replica dynamics

In parallel replica dynamics, M independent replicas of a Markov system run on equally fast processors. Every state has the same total escape rate k. A cycle consists of dephasing (wall time a), a parallel stage until the first escape (wall time t, mean 1/(Mk)), and a serial stage (wall time b). Wall time is expressed as the trajectory length one processor integrates in it. The times a and b are assumed sufficient to reach the quasi-stationary distribution. A cycle earns the trajectory time Mt+b and costs the wall time a+t+b. The long-run speed-up is the ratio of their means, S = M(1+kb)/[1+Mk(a+b)], and the efficiency is S/M. The comments use M₀ = 1/[k(a+b)] and S∞ = (1+kb)/[k(a+b)], the ceiling of S for many replicas. All variables, including M, are treated as positive reals.
-/

open Real

namespace SpeedUpOfParallelReplicaDynamics

/-- For one cycle, the ratio of trajectory time to wall time equals M minus the quotient of M(a + b) − b and the cycle's wall time a + t + b. -/
theorem single_cycle_ratio_eq_replicas_sub_loss (a b M t : ℝ) (ha : 0 < a) (hb : 0 < b) (hM : 0 < M) (ht : 0 < t) :
    (M * t + b) / (a + t + b) = M - (M * (a + b) - b) / (a + t + b) := by
  field_simp
  ring

/-- M minus the quotient of M(a + b) − b and the mean wall time of a cycle, 1/(Mk) + a + b, equals the long-run speed-up S. -/
theorem replicas_sub_loss_at_mean_wall_time_eq_speedup (k a b M : ℝ) (hk : 0 < k) (ha : 0 < a) (hb : 0 < b) (hM : 0 < M) :
    M - (M * (a + b) - b) / (1 / (M * k) + a + b) = M * (1 + k * b) / (1 + M * k * (a + b)) := by
  field_simp
  ring

/-- The speed-up can be written as S = S∞ M/(M + M₀). -/
theorem speedup_saturation_form (k a b M : ℝ) (hk : 0 < k) (ha : 0 < a) (hb : 0 < b) (hM : 0 < M) :
    (1 + k * b) / (k * (a + b)) * M / (M + 1 / (k * (a + b))) = M * (1 + k * b) / (1 + M * k * (a + b)) := by
  field_simp
  ring

/-- The gain over a serial run, S − 1, equals [M(1 − ka) − 1]/[1 + Mk(a + b)]. -/
theorem speedup_sub_one (k a b M : ℝ) (hk : 0 < k) (ha : 0 < a) (hb : 0 < b) (hM : 0 < M) :
    M * (1 + k * b) / (1 + M * k * (a + b)) - 1 = (M * (1 - k * a) - 1) / (1 + M * k * (a + b)) := by
  field_simp
  ring

/-- Replacing b in S by [exp(kb) − 1]/k, the mean length of a serial stage whose count restarts at each Poisson crossing of rate k, gives M exp(kb)/{1 + M[ka + exp(kb) − 1]}. Both denominators are assumed nonzero. -/
theorem speedup_with_restarted_serial_stage (k a b M : ℝ) (hk : 0 < k) (ha : 0 < a) (hb : 0 < b) (hM : 0 < M)
    (hne : 1 + M * k * (a + (exp (k * b) - 1) / k) ≠ 0)
    (hne1 : 1 + M * (k * a + exp (k * b) - 1) ≠ 0) :
    M * (1 + k * ((exp (k * b) - 1) / k)) / (1 + M * k * (a + (exp (k * b) - 1) / k)) = M * exp (k * b) / (1 + M * (k * a + exp (k * b) - 1)) := by
  grind

/-- At fixed k, a and M, the derivative of the speed-up with respect to the serial-stage length b is −Mk[M(1 − ka) − 1]/[1 + Mk(a + b)]². -/
theorem deriv_speedup_wrt_serial_time (k a b M : ℝ) (hk : 0 < k) (ha : 0 < a) (hb : 0 < b) (hM : 0 < M) :
    deriv (fun b ↦ M * (1 + k * b) / (1 + M * k * (a + b))) b = (-M) * k * (M * (1 - k * a) - 1) / (1 + M * k * (a + b)) ^ 2 := by
  have hder : HasDerivAt (fun b ↦ M * (1 + k * b) / (1 + M * k * (a + b))) _ b :=
    ((((hasDerivAt_id' _).const_mul k).const_add 1).const_mul M).fun_div ((((hasDerivAt_id' _).const_add a).const_mul (M * k)).const_add 1) (by positivity)
  rw [hder.deriv]
  ring

/-- At fixed a, b and M, the derivative of the speed-up with respect to the total escape rate k is −M[M(a + b) − b]/[1 + Mk(a + b)]². -/
theorem deriv_speedup_wrt_escape_rate (k a b M : ℝ) (hk : 0 < k) (ha : 0 < a) (hb : 0 < b) (hM : 0 < M) :
    deriv (fun k ↦ M * (1 + k * b) / (1 + M * k * (a + b))) k = (-M) * (M * (a + b) - b) / (1 + M * k * (a + b)) ^ 2 := by
  have hder : HasDerivAt (fun k ↦ M * (1 + k * b) / (1 + M * k * (a + b))) _ k :=
    ((((hasDerivAt_id' _).mul_const b).const_add 1).const_mul M).fun_div ((((hasDerivAt_id' _).const_mul M).mul_const (a + b)).const_add 1) (by positivity)
  rw [hder.deriv]
  ring

end SpeedUpOfParallelReplicaDynamics
